import Mathlib

/-!
# Precessional switching of an in-plane magnetic film

A uniformly magnetised thin film with unit magnetisation m has its easy axis along x in the plane. A field H along y is switched on abruptly while m rests along +x; damping is zero.

sM is the saturation magnetisation M_s and sK the anisotropy field H_k. The reduced field is b = H/H_k, and ep = H_k/(H_k + M_s). On the orbit, m_x² = 1 − 2·ep·b·m_y − (1 − ep)·m_y², which has the zeros m_y = ya and m_y = −yb. Rr is the square root that appears in both zeros. kk is the squared modulus k² of the complete elliptic integral K(k²) in the time from +x to −x.

Near +y, the linearised motion is m̈_x = (γμ₀)²(H + M_s)(H_k − H)·m_x, with γ the gyromagnetic ratio and μ₀ the vacuum permeability.
-/

open Real

namespace PrecessionalSwitchingOfAnInPlane

/-- The squared elliptic modulus written with the zeros ya and −yb of m_x² equals its closed form in the reduced field b and ep. -/
theorem elliptic_modulus_sq_from_orbit_zeros (b ep Rr kk ya yb : ℝ) (hb : 0 < b) (hep : 0 < ep) (hne : 4 * b * Rr ≠ 0)
    (hne1 : 1 - ep ≠ 0) (hne2 : 2 * b * (ya + yb) ≠ 0)
    (eRr : Rr = √(1 - ep + ep ^ 2 * b ^ 2))
    (ekk : kk = 1 / 2 + (1 - 2 * ep * b ^ 2) / (4 * b * Rr))
    (eya : ya = (Rr - ep * b) / (1 - ep)) (eyb : yb = (Rr + ep * b) / (1 - ep)) :
    ya * (2 * b + yb) / (2 * b * (ya + yb)) = kk := by
  subst eyb eya ekk eRr
  grind

/-- At H = H_k/2, the coefficient (H + M_s)(H_k − H) of the linearised motion near the hard axis equals H_k(H_k + M_s)(1 − ep/2)/2, where ep = H_k/(H_k + M_s). -/
theorem hard_axis_growth_coefficient_at_half_anisotropy_field (sM sK : ℝ) (hsM : 0 < sM) (hsK : 0 < sK) :
    (sK / 2 + sM) * (sK - sK / 2) = sK * (sK + sM) * (1 - sK / (2 * (sK + sM))) / 2 := by
  field_simp
  ring

end PrecessionalSwitchingOfAnInPlane
